import Mathlib

/-!
# Shapes of strained silicide islands in the Tersoff–Tromp model: energy derivatives and error sensitivities

A coherently strained rectangular NiSi₂ island on Si(001) has width s, length t and height hh. Its Tersoff–Tromp energy per volume, up to shape-independent terms, is taken as ε = f(s) + f(t), with f(s) = −2·cc·hh·(1 + ln(s/ac))/s. Here cc is the elastic relaxation constant (energy per volume) and ac = e·q·hh·exp(el/hh) is the optimal square's side; q·hh is the elastic cutoff length, and el = G/cc, with G the rim's surface cost (energy per area). Further, L = √(st), v = ln(t/s)/2 and lam = ln(L/ac). Each island is assumed to minimise ε at fixed height and area; an elongated outline then gives ln ac = ln s − ln(t/s)/(t/s − 1). Islands sharing the constants follow the line ln(ac/hh) − 1 = ln q + el/hh in 1/hh. Errors are propagated to first order.
-/

open Real

namespace ShapesOfStrainedSilicideIslandsIn

/-- At fixed height, the energy term f(s) of one side has the derivative 2·cc·hh·ln(s/ac)/s² with respect to s. -/
theorem side_energy_deriv (s hh cc ac : ℝ) (hs : 0 < s) (hhh : 0 < hh) (hcc : 0 < cc) (hac : 0 < ac) :
    deriv (fun s ↦ (-2) * cc * hh * (1 + log (s / ac)) / s) s = 2 * cc * hh * log (s / ac) / s ^ 2 := by
  have hder : HasDerivAt (fun s ↦ (-2) * cc * hh * (1 + log (s / ac)) / s) _ s :=
    (((((hasDerivAt_id' _).div_const ac).log (by positivity)).const_add 1).const_mul ((-2) * cc * hh)).fun_div (hasDerivAt_id' _) (by positivity)
  rw [hder.deriv]
  field_simp
  ring

/-- At fixed height and area, the energy per volume ε = −(4·cc·hh/L)·((1 + lam)·cosh v − v·sinh v) has the derivative (4·cc·hh/L)·(v·coth v − lam)·sinh v with respect to the elongation v, for v > 0. -/
theorem energy_deriv_elongation_at_fixed_area (hh cc L v lam : ℝ) (hhh : 0 < hh) (hcc : 0 < cc) (hL : 0 < L) (hv : 0 < v) :
    deriv (fun v ↦ (-4) * cc * hh / L * ((1 + lam) * cosh v - v * sinh v)) v = 4 * cc * hh / L * (v * cosh v / sinh v - lam) * sinh v := by
  have hder : HasDerivAt (fun v ↦ (-4) * cc * hh / L * ((1 + lam) * cosh v - v * sinh v)) _ v :=
    (((hasDerivAt_id' _).cosh.const_mul (1 + lam)).fun_sub ((hasDerivAt_id' _).fun_mul (hasDerivAt_id' _).sinh)).const_mul ((-4) * cc * hh / L)
  rw [hder.deriv]
  field_simp
  ring

/-- For an aspect ratio r = t/s ≠ 1, the value ln s − ln r/(r − 1) inferred for ln ac has the derivative w = (r·ln r − r + 1)/(r − 1)² with respect to ln t at fixed width s. -/
theorem inferred_optimal_side_sensitivity_to_length (s t : ℝ) (hs : 0 < s) (ht : 0 < t) (hne : t / s - 1 ≠ 0) (hne1 : (t / s - 1) ^ 2 ≠ 0) :
    t * deriv (fun t ↦ log s - log (t / s) / (t / s - 1)) t = (t / s * log (t / s) - t / s + 1) / (t / s - 1) ^ 2 := by
  have hder : HasDerivAt (fun t ↦ log s - log (t / s) / (t / s - 1)) _ t :=
    ((((hasDerivAt_id' _).div_const s).log (by positivity)).fun_div (((hasDerivAt_id' _).div_const s).sub_const 1) hne).const_sub (log s)
  rw [hder.deriv]
  field_simp
  ring

/-- For an aspect ratio r = t/s ≠ 1, the value ln s − ln r/(r − 1) inferred for ln ac has the derivative 1 − w with respect to ln s at fixed length t, where w = (r·ln r − r + 1)/(r − 1)². -/
theorem inferred_optimal_side_sensitivity_to_width (s t : ℝ) (hs : 0 < s) (ht : 0 < t) (hne : t / s - 1 ≠ 0) (hne1 : (t / s - 1) ^ 2 ≠ 0) :
    s * deriv (fun s ↦ log s - log (t / s) / (t / s - 1)) s = 1 - (t / s * log (t / s) - t / s + 1) / (t / s - 1) ^ 2 := by
  have hder : HasDerivAt (fun s ↦ log s - log (t / s) / (t / s - 1)) _ s :=
    ((hasDerivAt_id' _).log (by positivity)).fun_sub ((((hasDerivAt_const _ t).fun_div (hasDerivAt_id' _) (by positivity)).log (by positivity)).fun_div (((hasDerivAt_const _ t).fun_div (hasDerivAt_id' _) (by positivity)).sub_const 1) hne)
  rw [hder.deriv]
  field_simp
  ring

/-- With ac, q and el held fixed, an island's displacement from the line, ln(ac/hh) − 1 − ln q − el/hh, has the derivative el/hh − 1 with respect to ln hh. -/
theorem line_residual_sensitivity_to_height (hh q ac el : ℝ) (hhh : 0 < hh) (hq : 0 < q) (hac : 0 < ac) (hel : 0 < el) :
    hh * deriv (fun hh ↦ log (ac / hh) - 1 - log q - el / hh) hh = el / hh - 1 := by
  have hder : HasDerivAt (fun hh ↦ log (ac / hh) - 1 - log q - el / hh) _ hh :=
    (((((hasDerivAt_const _ ac).fun_div (hasDerivAt_id' _) (by positivity)).log (by positivity)).sub_const 1).sub_const (log q)).fun_sub ((hasDerivAt_const _ el).fun_div (hasDerivAt_id' _) (by positivity))
  rw [hder.deriv]
  field_simp
  ring

end ShapesOfStrainedSilicideIslandsIn
